import Mathlib

/-!
# Wafer yield and kerf fraction of a sliced ingot

A uniform cylindrical ingot with finished end faces is sliced perpendicular to its axis, alternating wafers and cuts from one end. Each wafer has as-sawn thickness ts, and each cut removes a slab of width ks, the kerf; ks2 is an alternative kerf. The pitch is p = ts + ks. Ns is the number of full wafers, treated as a positive real number, and rs is the length remaining beyond the last wafer's far face. The ingot length is therefore L = Ns·ts + (Ns − 1)·ks + rs. All variables are taken positive; the case of zero remainder is written without rs. The kerf loss, the length removed by cuts, is (Ns − 1)·ks + min(rs, ks), and the kerf fraction is this loss divided by L. A long ingot has kerf fraction ks/p and gives 1/p wafers per unit length.
-/

open Real

namespace WaferYieldAndKerfFractionOf

/-- The Ns − 1 cuts between neighbouring wafers remove the length ks·L/p − ks·(ts + rs)/p. -/
theorem kerf_loss_between_wafers (ts ks rs Ns : ℝ) (hts : 0 < ts) (hks : 0 < ks) (hrs : 0 < rs) (hNs : 0 < Ns) :
    (Ns - 1) * ks = ks * (Ns * ts + (Ns - 1) * ks + rs) / (ts + ks) - ks * (ts + rs) / (ts + ks) := by
  field_simp
  ring

/-- The kerf loss (Ns − 1)·ks + rs, which applies when the last cut removes the whole remainder, minus ks·L/p equals −ts·(ks − rs)/p. -/
theorem kerf_loss_deviation_last_cut_overhanging (ts ks rs Ns : ℝ) (hts : 0 < ts) (hks : 0 < ks) (hrs : 0 < rs) (hNs : 0 < Ns) :
    (Ns - 1) * ks + rs - ks * (Ns * ts + (Ns - 1) * ks + rs) / (ts + ks) = (-ts) * (ks - rs) / (ts + ks) := by
  field_simp
  ring

/-- The kerf loss Ns·ks, which applies when the last cut lies inside the ingot, minus ks·L/p equals −ks·(rs − ks)/p. -/
theorem kerf_loss_deviation_last_cut_inside (ts ks rs Ns : ℝ) (hts : 0 < ts) (hks : 0 < ks) (hrs : 0 < rs) (hNs : 0 < Ns) :
    Ns * ks - ks * (Ns * ts + (Ns - 1) * ks + rs) / (ts + ks) = (-ks) * (rs - ks) / (ts + ks) := by
  field_simp
  ring

/-- For an ingot with no remainder, of length L = Ns·ts + (Ns − 1)·ks, the kerf fraction falls short of ks/p by the relative amount ts/L. -/
theorem relative_kerf_fraction_deficit_at_zero_remainder (ts ks Ns : ℝ) (hts : 0 < ts) (hks : 0 < ks) (hNs : 0 < Ns)
    (hne : Ns * ts + (Ns - 1) * ks ≠ 0) :
    (ks / (ts + ks) - (Ns - 1) * ks / (Ns * ts + (Ns - 1) * ks)) / (ks / (ts + ks)) = ts / (Ns * ts + (Ns - 1) * ks) := by
  grind

/-- The material yield Ns·ts/L, the share of the ingot that becomes wafers, equals ts/p + ts·(ks − rs)/(p·L). -/
theorem material_yield_at_finite_length (ts ks rs Ns : ℝ) (hts : 0 < ts) (hks : 0 < ks) (hrs : 0 < rs) (hNs : 0 < Ns)
    (hne : Ns * ts + (Ns - 1) * ks + rs ≠ 0)
    (hne1 : (ts + ks) * (Ns * ts + (Ns - 1) * ks + rs) ≠ 0) :
    Ns * ts / (Ns * ts + (Ns - 1) * ks + rs) = ts / (ts + ks) + ts * (ks - rs) / ((ts + ks) * (Ns * ts + (Ns - 1) * ks + rs)) := by
  field_simp
  ring

/-- At fixed wafer thickness, ks times the derivative of ln(1/p) with respect to ks equals −ks/p, the negative of the long-ingot kerf fraction. -/
theorem log_sensitivity_of_wafers_per_length_to_kerf (ts ks : ℝ) (hts : 0 < ts) (hks : 0 < ks) :
    ks * deriv (fun ks ↦ log (1 / (ts + ks))) ks = (-ks) / (ts + ks) := by
  have hder : HasDerivAt (fun ks ↦ log (1 / (ts + ks))) _ ks :=
    ((hasDerivAt_const _ 1).fun_div ((hasDerivAt_id' _).const_add ts) (by positivity)).log (by positivity)
  rw [hder.deriv]
  field_simp
  ring

/-- At fixed kerf, ts times the derivative of ln(1/p) with respect to ts equals −(1 − ks/p). -/
theorem log_sensitivity_of_wafers_per_length_to_thickness (ts ks : ℝ) (hts : 0 < ts) (hks : 0 < ks) :
    ts * deriv (fun ts ↦ log (1 / (ts + ks))) ts = -(1 - ks / (ts + ks)) := by
  have hder : HasDerivAt (fun ts ↦ log (1 / (ts + ks))) _ ts :=
    ((hasDerivAt_const _ 1).fun_div ((hasDerivAt_id' _).add_const ks) (by positivity)).log (by positivity)
  rw [hder.deriv]
  field_simp
  ring

/-- Changing the kerf from ks to ks2 changes the number of wafers per unit length of a long ingot by the relative amount (ks − ks2)/(ts + ks2). -/
theorem relative_change_in_wafers_per_length_with_kerf (ts ks ks2 : ℝ) (hts : 0 < ts) (hks : 0 < ks) (hks2 : 0 < ks2) :
    (ts + ks) / (ts + ks2) - 1 = (ks - ks2) / (ts + ks2) := by
  field_simp
  ring

/-- The kerf ks minus the value (L − (Ns + 1)·ts)/Ns, at which Ns + 1 wafers and Ns cuts add up to exactly L, equals (p − rs)/Ns. -/
theorem kerf_reduction_for_one_more_wafer (ts ks rs Ns : ℝ) (hts : 0 < ts) (hks : 0 < ks) (hrs : 0 < rs) (hNs : 0 < Ns) :
    ks - (Ns * ts + (Ns - 1) * ks + rs - (Ns + 1) * ts) / Ns = (ts + ks - rs) / Ns := by
  field_simp
  ring

end WaferYieldAndKerfFractionOf
